import Mathlib

/-!
# Peroxide inhibition of silica removal by a ceria pad

A ceria pad with Ns active sites per area polishes silica (ns SiO₂ units per volume) under a lamp, at constant peroxide concentration Cs. Ce(III) sites become Ce(IV) by bonding to silica (rate constant kbs, one SiO₂ unit removed each time) or by peroxide oxidation (rate kx·Cs). Ce(IV) returns to Ce(III) with rate constant ka at lamp setting 1, kc at setting 2. The Ce(III) fraction is th0 initially, tht at time tt and ths in the steady state. Reciprocal steady thickness removal rates at settings 1 and 2 are iA1, iA2 without peroxide and iB1, iB2 at Cs; as independent readings they are u1, u2 and w1, w2. From these, Ss = w1 − w2 − u1 + u2, Xs is the inferred reciprocal removal rate for all sites Ce(III), and Ls = (u1 − u2)/Ss is the inferred kbs/(kx·Cs). sf is a scale factor.
-/

open Real

namespace PeroxideInhibitionOfSilicaRemovalBy

/-- The Ce(III) fraction that relaxes exponentially from th0 to ths satisfies the rate equation with return from Ce(IV), bonding and peroxide oxidation. -/
theorem ce_iii_fraction_satisfies_rate_equation (tt th0 kbs ka kx Cs ths tht : ℝ) (htt : 0 < tt) (hth0 : 0 < th0) (hkbs : 0 < kbs)
    (hka : 0 < ka) (hkx : 0 < kx) (hCs : 0 < Cs) (eths : ths = ka / (ka + kbs + kx * Cs))
    (etht : tht = ths + (th0 - ths) * exp ((-(ka + kbs + kx * Cs)) * tt)) :
    deriv (fun tt ↦ ka / (ka + kbs + kx * Cs) + (th0 - ka / (ka + kbs + kx * Cs)) * exp ((-(ka + kbs + kx * Cs)) * tt)) tt = ka * (1 - tht) - (kbs + kx * Cs) * tht := by
  subst etht eths
  have hder : HasDerivAt (fun tt ↦ ka / (ka + kbs + kx * Cs) + (th0 - ka / (ka + kbs + kx * Cs)) * exp ((-(ka + kbs + kx * Cs)) * tt)) _ tt :=
    (((hasDerivAt_id' _).const_mul (-(ka + kbs + kx * Cs))).exp.const_mul (th0 - ka / (ka + kbs + kx * Cs))).const_add (ka / (ka + kbs + kx * Cs))
  rw [hder.deriv]
  field_simp
  ring

/-- A combination of the four reciprocal removal rates equals ns/(Ns·kbs), the reciprocal removal rate with all sites Ce(III). -/
theorem reciprocal_bonding_limit_from_four_rates (Ns ns kbs ka kc kx Cs iA1 iA2 iB1 iB2 : ℝ) (hNs : 0 < Ns) (hns : 0 < ns)
    (hkbs : 0 < kbs) (hka : 0 < ka) (hkc : 0 < kc) (hkx : 0 < kx) (hCs : 0 < Cs)
    (hne : iB1 - iB2 - iA1 + iA2 ≠ 0) (eiA1 : iA1 = ns * (ka + kbs) / (Ns * kbs * ka))
    (eiA2 : iA2 = ns * (kc + kbs) / (Ns * kbs * kc))
    (eiB1 : iB1 = ns * (ka + kbs + kx * Cs) / (Ns * kbs * ka))
    (eiB2 : iB2 = ns * (kc + kbs + kx * Cs) / (Ns * kbs * kc)) :
    (iA2 * iB1 - iA1 * iB2) / (iB1 - iB2 - iA1 + iA2) = ns / (Ns * kbs) := by
  subst eiB2 eiB1 eiA2 eiA1
  grind

/-- The four reciprocal removal rates and Cs give kbs/kx, the peroxide concentration at which oxidation consumes Ce(III) as fast as bonding does. -/
theorem characteristic_peroxide_concentration_from_four_rates (Ns ns kbs ka kc kx Cs iA1 iA2 iB1 iB2 : ℝ) (hNs : 0 < Ns) (hns : 0 < ns)
    (hkbs : 0 < kbs) (hka : 0 < ka) (hkc : 0 < kc) (hkx : 0 < kx) (hCs : 0 < Cs)
    (hne : iB1 - iB2 - iA1 + iA2 ≠ 0) (eiA1 : iA1 = ns * (ka + kbs) / (Ns * kbs * ka))
    (eiA2 : iA2 = ns * (kc + kbs) / (Ns * kbs * kc))
    (eiB1 : iB1 = ns * (ka + kbs + kx * Cs) / (Ns * kbs * ka))
    (eiB2 : iB2 = ns * (kc + kbs + kx * Cs) / (Ns * kbs * kc)) :
    Cs * (iA1 - iA2) / (iB1 - iB2 - iA1 + iA2) = kbs / kx := by
  subst eiB2 eiB1 eiA2 eiA1
  grind

/-- The number of SiO₂ units removed per area and time in the steady state is unchanged when the site density is multiplied by sf and all three rate constants are divided by sf. -/
theorem removal_rate_invariant_under_site_density_scaling (Ns kbs ka kx Cs sf : ℝ) (hNs : 0 < Ns) (hkbs : 0 < kbs) (hka : 0 < ka) (hkx : 0 < kx)
    (hCs : 0 < Cs) (hsf : 0 < sf) :
    sf * Ns * (kbs / sf) * (ka / sf) / (ka / sf + kbs / sf + kx * Cs / sf) = Ns * kbs * ka / (ka + kbs + kx * Cs) := by
  field_simp

/-- The derivative of the inferred reciprocal bonding limit with respect to u1, the peroxide-free reading at setting 1, is (Xs − w2)/Ss. -/
theorem deriv_reciprocal_bonding_limit_wrt_u1 (u1 u2 w1 w2 Ss Xs : ℝ) (hu1 : 0 < u1) (hu2 : 0 < u2) (hw1 : 0 < w1) (hw2 : 0 < w2)
    (hne : Ss ≠ 0) (hne1 : w1 - w2 - u1 + u2 ≠ 0) (eSs : Ss = w1 - w2 - u1 + u2)
    (eXs : Xs = (u2 * w1 - u1 * w2) / Ss) :
    deriv (fun u1 ↦ (u2 * w1 - u1 * w2) / (w1 - w2 - u1 + u2)) u1 = (Xs - w2) / Ss := by
  subst eXs eSs
  have hder : HasDerivAt (fun u1 ↦ (u2 * w1 - u1 * w2) / (w1 - w2 - u1 + u2)) _ u1 :=
    (((hasDerivAt_id' _).mul_const w2).const_sub (u2 * w1)).fun_div (((hasDerivAt_id' _).const_sub (w1 - w2)).add_const u2) hne1
  rw [hder.deriv]
  field_simp
  ring

/-- The derivative of the inferred reciprocal bonding limit with respect to u2, the peroxide-free reading at setting 2, is (w1 − Xs)/Ss. -/
theorem deriv_reciprocal_bonding_limit_wrt_u2 (u1 u2 w1 w2 Ss Xs : ℝ) (hu1 : 0 < u1) (hu2 : 0 < u2) (hw1 : 0 < w1) (hw2 : 0 < w2)
    (hne : Ss ≠ 0) (hne1 : w1 - w2 - u1 + u2 ≠ 0) (eSs : Ss = w1 - w2 - u1 + u2)
    (eXs : Xs = (u2 * w1 - u1 * w2) / Ss) :
    deriv (fun u2 ↦ (u2 * w1 - u1 * w2) / (w1 - w2 - u1 + u2)) u2 = (w1 - Xs) / Ss := by
  subst eXs eSs
  have hder : HasDerivAt (fun u2 ↦ (u2 * w1 - u1 * w2) / (w1 - w2 - u1 + u2)) _ u2 :=
    (((hasDerivAt_id' _).mul_const w1).sub_const (u1 * w2)).fun_div ((hasDerivAt_id' _).const_add (w1 - w2 - u1)) hne1
  rw [hder.deriv]
  field_simp

/-- The derivative of the inferred reciprocal bonding limit with respect to w1, the reading with peroxide at setting 1, is (u2 − Xs)/Ss. -/
theorem deriv_reciprocal_bonding_limit_wrt_w1 (u1 u2 w1 w2 Ss Xs : ℝ) (hu1 : 0 < u1) (hu2 : 0 < u2) (hw1 : 0 < w1) (hw2 : 0 < w2)
    (hne : Ss ≠ 0) (hne1 : w1 - w2 - u1 + u2 ≠ 0) (eSs : Ss = w1 - w2 - u1 + u2)
    (eXs : Xs = (u2 * w1 - u1 * w2) / Ss) :
    deriv (fun w1 ↦ (u2 * w1 - u1 * w2) / (w1 - w2 - u1 + u2)) w1 = (u2 - Xs) / Ss := by
  subst eXs eSs
  have hder : HasDerivAt (fun w1 ↦ (u2 * w1 - u1 * w2) / (w1 - w2 - u1 + u2)) _ w1 :=
    (((hasDerivAt_id' _).const_mul u2).sub_const (u1 * w2)).fun_div ((((hasDerivAt_id' _).sub_const w2).sub_const u1).add_const u2) hne1
  rw [hder.deriv]
  field_simp

/-- The derivative of the inferred reciprocal bonding limit with respect to w2, the reading with peroxide at setting 2, is (Xs − u1)/Ss. -/
theorem deriv_reciprocal_bonding_limit_wrt_w2 (u1 u2 w1 w2 Ss Xs : ℝ) (hu1 : 0 < u1) (hu2 : 0 < u2) (hw1 : 0 < w1) (hw2 : 0 < w2)
    (hne : Ss ≠ 0) (hne1 : w1 - w2 - u1 + u2 ≠ 0) (eSs : Ss = w1 - w2 - u1 + u2)
    (eXs : Xs = (u2 * w1 - u1 * w2) / Ss) :
    deriv (fun w2 ↦ (u2 * w1 - u1 * w2) / (w1 - w2 - u1 + u2)) w2 = (Xs - u1) / Ss := by
  subst eXs eSs
  have hder : HasDerivAt (fun w2 ↦ (u2 * w1 - u1 * w2) / (w1 - w2 - u1 + u2)) _ w2 :=
    (((hasDerivAt_id' _).const_mul u1).const_sub (u2 * w1)).fun_div ((((hasDerivAt_id' _).const_sub w1).sub_const u1).add_const u2) hne1
  rw [hder.deriv]
  field_simp
  ring

/-- The logarithmic sensitivity of the concentration ratio Ls to u1, the peroxide-free reading at setting 1, is (w1 − w2)·u1/(Ss·(u1 − u2)). -/
theorem log_sensitivity_concentration_ratio_to_u1 (u1 u2 w1 w2 Ss Ls : ℝ) (hu1 : 0 < u1) (hu2 : 0 < u2) (hw1 : 0 < w1) (hw2 : 0 < w2)
    (hne : Ss ≠ 0) (hne1 : Ls ≠ 0) (hne2 : w1 - w2 - u1 + u2 ≠ 0) (hne3 : u1 - u2 ≠ 0)
    (eSs : Ss = w1 - w2 - u1 + u2) (eLs : Ls = (u1 - u2) / Ss) :
    u1 * deriv (fun u1 ↦ (u1 - u2) / (w1 - w2 - u1 + u2)) u1 / Ls = (w1 - w2) / Ss * u1 / (u1 - u2) := by
  subst eLs eSs
  have hder : HasDerivAt (fun u1 ↦ (u1 - u2) / (w1 - w2 - u1 + u2)) _ u1 :=
    ((hasDerivAt_id' _).sub_const u2).fun_div (((hasDerivAt_id' _).const_sub (w1 - w2)).add_const u2) hne2
  rw [hder.deriv]
  field_simp
  ring

/-- The logarithmic sensitivity of the concentration ratio Ls to u2, the peroxide-free reading at setting 2, is −(w1 − w2)·u2/(Ss·(u1 − u2)). -/
theorem log_sensitivity_concentration_ratio_to_u2 (u1 u2 w1 w2 Ss Ls : ℝ) (hu1 : 0 < u1) (hu2 : 0 < u2) (hw1 : 0 < w1) (hw2 : 0 < w2)
    (hne : Ss ≠ 0) (hne1 : Ls ≠ 0) (hne2 : w1 - w2 - u1 + u2 ≠ 0) (hne3 : u1 - u2 ≠ 0)
    (eSs : Ss = w1 - w2 - u1 + u2) (eLs : Ls = (u1 - u2) / Ss) :
    u2 * deriv (fun u2 ↦ (u1 - u2) / (w1 - w2 - u1 + u2)) u2 / Ls = (-(w1 - w2)) / Ss * u2 / (u1 - u2) := by
  subst eLs eSs
  have hder : HasDerivAt (fun u2 ↦ (u1 - u2) / (w1 - w2 - u1 + u2)) _ u2 :=
    ((hasDerivAt_id' _).const_sub u1).fun_div ((hasDerivAt_id' _).const_add (w1 - w2 - u1)) hne2
  rw [hder.deriv]
  field_simp
  ring

/-- The logarithmic sensitivity of the concentration ratio Ls to w1, the reading with peroxide at setting 1, is −w1/Ss. -/
theorem log_sensitivity_concentration_ratio_to_w1 (u1 u2 w1 w2 Ss Ls : ℝ) (hu1 : 0 < u1) (hu2 : 0 < u2) (hw1 : 0 < w1) (hw2 : 0 < w2)
    (hne : Ss ≠ 0) (hne1 : Ls ≠ 0) (hne2 : w1 - w2 - u1 + u2 ≠ 0)
    (eSs : Ss = w1 - w2 - u1 + u2) (eLs : Ls = (u1 - u2) / Ss) :
    w1 * deriv (fun w1 ↦ (u1 - u2) / (w1 - w2 - u1 + u2)) w1 / Ls = (-w1) / Ss := by
  subst eLs eSs
  have hder : HasDerivAt (fun w1 ↦ (u1 - u2) / (w1 - w2 - u1 + u2)) _ w1 :=
    (hasDerivAt_const _ (u1 - u2)).fun_div ((((hasDerivAt_id' _).sub_const w2).sub_const u1).add_const u2) hne2
  rw [hder.deriv]
  grind

/-- The logarithmic sensitivity of the concentration ratio Ls to w2, the reading with peroxide at setting 2, is w2/Ss. -/
theorem log_sensitivity_concentration_ratio_to_w2 (u1 u2 w1 w2 Ss Ls : ℝ) (hu1 : 0 < u1) (hu2 : 0 < u2) (hw1 : 0 < w1) (hw2 : 0 < w2)
    (hne : Ss ≠ 0) (hne1 : Ls ≠ 0) (hne2 : w1 - w2 - u1 + u2 ≠ 0)
    (eSs : Ss = w1 - w2 - u1 + u2) (eLs : Ls = (u1 - u2) / Ss) :
    w2 * deriv (fun w2 ↦ (u1 - u2) / (w1 - w2 - u1 + u2)) w2 / Ls = w2 / Ss := by
  subst eLs eSs
  have hder : HasDerivAt (fun w2 ↦ (u1 - u2) / (w1 - w2 - u1 + u2)) _ w2 :=
    (hasDerivAt_const _ (u1 - u2)).fun_div ((((hasDerivAt_id' _).const_sub w1).sub_const u1).add_const u2) hne2
  rw [hder.deriv]
  grind

end PeroxideInhibitionOfSilicaRemovalBy
